import Mathlib

/-!
# Threshold depth for brittle cutting by a conical grit

A rigid conical grit cuts an isotropic wafer to depth d under the normal load P = As·Hs·d². The load drives a half-penny crack of radius c = (xs·√(Es/Hs)·P/Ks)^(2/3), a law taken as a premise. Cutting counts as brittle when c > k·d and as ductile when c < k·d; Dx is the threshold depth, where c = k·d.

Hs is the hardness, Es Young's modulus, Ks the fracture toughness, xs the dimensionless crack coefficient and k the chosen multiple of the depth. As is the projected contact area divided by d². ra is the radius of the circle in which the cone meets the original surface. In the scaling argument for the crack-opening force, numerical factors are dropped: the displaced volume is ra³ and the plastic zone has radius ra·√(Es/Hs).
-/

open Real

namespace ThresholdDepthForBrittleCuttingBy

/-- Young's modulus times the displaced volume ra³, divided by the plastic-zone radius ra·√(Es/Hs), equals Hs·ra² times √(Es/Hs). -/
theorem opening_force_scaling_eq_hardness_form (Hs Es ra : ℝ) (hHs : 0 < Hs) (hEs : 0 < Es) (hra : 0 < ra) :
    Es * ra ^ 3 / (ra * √(Es / Hs)) = Hs * ra ^ 2 * √(Es / Hs) := by
  grind

/-- At the threshold depth Dx, the normal load As·Hs·Dx² equals k⁶·Ks⁴/(xs⁴·As³·Es²·Hs). -/
theorem load_at_threshold_depth (k Ks As Hs Es xs Dx : ℝ) (hk : 0 < k) (hKs : 0 < Ks) (hAs : 0 < As) (hHs : 0 < Hs)
    (hEs : 0 < Es) (hxs : 0 < xs) (eDx : Dx = k ^ 3 * Ks ^ 2 / (xs ^ 2 * As ^ 2 * Es * Hs)) :
    As * Hs * Dx ^ 2 = k ^ 6 * Ks ^ 4 / (xs ^ 4 * As ^ 3 * Es ^ 2 * Hs) := by
  subst eDx
  field_simp

/-- The derivative of the logarithm of the threshold depth with respect to the logarithm of the multiple k is 3, with the other parameters held fixed. -/
theorem threshold_depth_log_log_slope_in_multiple (k Ks As Hs Es xs Dx : ℝ) (hk : 0 < k) (hKs : 0 < Ks) (hAs : 0 < As) (hHs : 0 < Hs)
    (hEs : 0 < Es) (hxs : 0 < xs) (eDx : Dx = k ^ 3 * Ks ^ 2 / (xs ^ 2 * As ^ 2 * Es * Hs)) :
    k * deriv (fun k ↦ k ^ 3 * Ks ^ 2 / (xs ^ 2 * As ^ 2 * Es * Hs)) k / Dx = 3 := by
  subst eDx
  have hder : HasDerivAt (fun k ↦ k ^ 3 * Ks ^ 2 / (xs ^ 2 * As ^ 2 * Es * Hs)) _ k :=
    (((hasDerivAt_id' _).fun_pow 3).mul_const (Ks ^ 2)).div_const (xs ^ 2 * As ^ 2 * Es * Hs)
  rw [hder.deriv]
  field_simp
  ring

/-- The derivative of the logarithm of the threshold depth with respect to the logarithm of the fracture toughness Ks is 2, with the other parameters held fixed. -/
theorem threshold_depth_log_log_slope_in_toughness (k Ks As Hs Es xs Dx : ℝ) (hk : 0 < k) (hKs : 0 < Ks) (hAs : 0 < As) (hHs : 0 < Hs)
    (hEs : 0 < Es) (hxs : 0 < xs) (eDx : Dx = k ^ 3 * Ks ^ 2 / (xs ^ 2 * As ^ 2 * Es * Hs)) :
    Ks * deriv (fun Ks ↦ k ^ 3 * Ks ^ 2 / (xs ^ 2 * As ^ 2 * Es * Hs)) Ks / Dx = 2 := by
  subst eDx
  have hder : HasDerivAt (fun Ks ↦ k ^ 3 * Ks ^ 2 / (xs ^ 2 * As ^ 2 * Es * Hs)) _ Ks :=
    (((hasDerivAt_id' _).fun_pow 2).const_mul (k ^ 3)).div_const (xs ^ 2 * As ^ 2 * Es * Hs)
  rw [hder.deriv]
  field_simp
  ring

/-- The derivative of the logarithm of the threshold depth with respect to the logarithm of Young's modulus Es is −1, with the other parameters held fixed. -/
theorem threshold_depth_log_log_slope_in_young_modulus (k Ks As Hs Es xs Dx : ℝ) (hk : 0 < k) (hKs : 0 < Ks) (hAs : 0 < As) (hHs : 0 < Hs)
    (hEs : 0 < Es) (hxs : 0 < xs) (eDx : Dx = k ^ 3 * Ks ^ 2 / (xs ^ 2 * As ^ 2 * Es * Hs)) :
    Es * deriv (fun Es ↦ k ^ 3 * Ks ^ 2 / (xs ^ 2 * As ^ 2 * Es * Hs)) Es / Dx = -1 := by
  subst eDx
  have hder : HasDerivAt (fun Es ↦ k ^ 3 * Ks ^ 2 / (xs ^ 2 * As ^ 2 * Es * Hs)) _ Es :=
    (hasDerivAt_const _ (k ^ 3 * Ks ^ 2)).fun_div (((hasDerivAt_id' _).const_mul (xs ^ 2 * As ^ 2)).mul_const Hs) (by positivity)
  rw [hder.deriv]
  field_simp
  ring

/-- The derivative of the logarithm of the threshold depth with respect to the logarithm of the hardness Hs is −1, with the other parameters, including the crack coefficient xs, held fixed. -/
theorem threshold_depth_log_log_slope_in_hardness (k Ks As Hs Es xs Dx : ℝ) (hk : 0 < k) (hKs : 0 < Ks) (hAs : 0 < As) (hHs : 0 < Hs)
    (hEs : 0 < Es) (hxs : 0 < xs) (eDx : Dx = k ^ 3 * Ks ^ 2 / (xs ^ 2 * As ^ 2 * Es * Hs)) :
    Hs * deriv (fun Hs ↦ k ^ 3 * Ks ^ 2 / (xs ^ 2 * As ^ 2 * Es * Hs)) Hs / Dx = -1 := by
  subst eDx
  have hder : HasDerivAt (fun Hs ↦ k ^ 3 * Ks ^ 2 / (xs ^ 2 * As ^ 2 * Es * Hs)) _ Hs :=
    (hasDerivAt_const _ (k ^ 3 * Ks ^ 2)).fun_div ((hasDerivAt_id' _).const_mul (xs ^ 2 * As ^ 2 * Es)) (by positivity)
  rw [hder.deriv]
  field_simp
  ring

end ThresholdDepthForBrittleCuttingBy
